import Mathlib

/-!
# Power balance and line shape of an optoelectronic oscillator: one mode versus the full delay loop

An optoelectronic oscillator is modelled as a loop with delay Tsym and constant gain, driven by additive white Gaussian noise of one-sided density rsym. It is stationary, with carrier power Psym. Put d = rsym/Psym and ysym = π·f·Tsym, where f is the frequency offset from the selected mode.

Keeping one mode, with amplitude damping ε per round trip, gives the mean power rsym/(2·ε·Tsym). For ε = d/(2·Tsym), its normalised spectrum is the Yao–Maleki line S = d/((d/(2·Tsym))² + 4·ysym²).

The full delay loop, restricted to one free spectral range, has the spectrum S_loop = d/((1 − gsym)² + 4·gsym·sin²(ysym)), where gsym is its round-trip amplitude gain. Carrying the same power requires d/Tsym = 1 − gsym².

These expressions are taken as given, and the theorems verify algebraic steps with them.
-/

open Real

namespace PowerBalanceAndLineShapeOf

/-- For positive delay, noise density and carrier power, the damping per round trip ε = (rsym/Psym)/(2·Tsym) makes the one-mode mean power rsym/(2·ε·Tsym) equal to the carrier power Psym. -/
theorem one_mode_damping_gives_carrier_power (Tsym rsym Psym : ℝ) (hTsym : 0 < Tsym) (hrsym : 0 < rsym) (hPsym : 0 < Psym) :
    rsym / (2 * (rsym / Psym / (2 * Tsym)) * Tsym) = Psym := by
  field_simp

/-- For positive gsym and ysym, the ratio S/S_loop, written with d/Tsym = 1 − gsym², is the weighted mean of 4/(1 + gsym)² and gsym·(sin(ysym)/ysym)², with the respective weights ((1 − gsym²)/2)² and 4·ysym². -/
theorem spectrum_ratio_is_weighted_mean (ysym gsym : ℝ) (hysym : 0 < ysym) (hgsym : 0 < gsym)
    (hne : ((1 - gsym ^ 2) / 2) ^ 2 + 4 * ysym ^ 2 ≠ 0) :
    ((1 - gsym) ^ 2 + 4 * gsym * (sin ysym) ^ 2) / (((1 - gsym ^ 2) / 2) ^ 2 + 4 * ysym ^ 2) = (((1 - gsym ^ 2) / 2) ^ 2 * 4 / (1 + gsym) ^ 2 + 4 * ysym ^ 2 * gsym * (sin ysym / ysym) ^ 2) / (((1 - gsym ^ 2) / 2) ^ 2 + 4 * ysym ^ 2) := by
  field_simp
  ring

end PowerBalanceAndLineShapeOf
